import Mathlib

/-!
# The end-mode polynomial of an open fermion chain with pairing, evaluated at x = ±1

Spinless fermions on an open chain have the Hamiltonian H = −μ Σⱼ cⱼ†cⱼ + Σⱼ (−t cⱼ†cⱼ₊₁ + Δ cⱼcⱼ₊₁ + h.c.), with t > Δ > 0. Write cⱼ = (aⱼ + i bⱼ)/2 with Hermitian Majorana operators aⱼ and bⱼ. A zero mode Σⱼ uⱼaⱼ commutes with H. Away from the ends, the ansatz uⱼ = xʲ then requires the end-mode polynomial (t + Δ)x² + μx + t − Δ to vanish. Its values at x = ±1 enter the test of whether its roots lie inside the unit circle, so that the mode decays along the chain. The theorems compute these two values, taking the polynomial as given. In them, ts is the hopping amplitude t, ds is the pairing amplitude Δ, and ms is the chemical potential μ. All are real, with ts and ds positive.
-/

open Real

namespace TheEndModePolynomialOfAn

/-- At x = 1, the end-mode polynomial (t + Δ)x² + μx + t − Δ equals 2t + μ. -/
theorem end_mode_polynomial_at_one (ts ds ms : ℝ) (hts : 0 < ts) (hds : 0 < ds) :
    (ts + ds) * 1 ^ 2 + ms * 1 + ts - ds = 2 * ts + ms := by
  ring

/-- At x = −1, the end-mode polynomial (t + Δ)x² + μx + t − Δ equals 2t − μ. -/
theorem end_mode_polynomial_at_minus_one (ts ds ms : ℝ) (hts : 0 < ts) (hds : 0 < ds) :
    (ts + ds) * (-1) ^ 2 + ms * (-1) + ts - ds = 2 * ts - ms := by
  ring

end TheEndModePolynomialOfAn
